import Mathlib

/-!
# Linear noise approximation for one species: variance equation and Fano factors

A well-mixed patch of V sites holds n = Vφ + √V ξ particles of a species A, where φ is the deterministic density per site. For large V, the linear noise approximation gives ξ a variance C with dC/dt = 2JC + B. Here J is the derivative of dφ/dt with respect to φ, and B sums, over the reactions, the event rate per site times the squared change in n. For constant J = −j and B = D, cov is C at time t and c0 is C at time 0. In two reaction schemes, pairs are lost by A + A → 0 in k2·φ² events per site and time. Particles arrive in k1 events per site and time, either singly (stationary density phi1, J = J1) or in pairs (phi2, J2). The stationary Fano factor, variance over mean, is B/(−2Jφ).
-/

open Real

namespace LinearNoiseApproximationForOneSpecies

/-- The variance that relaxes exponentially from c0 towards D/(2j) at the rate 2j satisfies the one-species Lyapunov equation with constant coefficients. -/
theorem variance_relaxation_satisfies_lyapunov_equation (t j D c0 cov : ℝ) (ht : 0 < t) (hj : 0 < j) (hD : 0 < D) (hc0 : 0 < c0)
    (ecov : cov = c0 * exp ((-2) * j * t) + D * (1 - exp ((-2) * j * t)) / (2 * j)) :
    deriv (fun t ↦ c0 * exp ((-2) * j * t) + D * (1 - exp ((-2) * j * t)) / (2 * j)) t = (-2) * j * cov + D := by
  subst ecov
  have hder : HasDerivAt (fun t ↦ c0 * exp ((-2) * j * t) + D * (1 - exp ((-2) * j * t)) / (2 * j)) _ t :=
    (((hasDerivAt_id' _).const_mul ((-2) * j)).exp.const_mul c0).fun_add (((((hasDerivAt_id' _).const_mul ((-2) * j)).exp.const_sub 1).const_mul D).div_const (2 * j))
  rw [hder.deriv]
  field_simp
  ring

/-- When particles arrive singly and are lost in pairs, the stationary Fano factor in the linear noise approximation is 3/4. -/
theorem fano_factor_single_arrival_pair_loss (k1 k2 phi1 J1 : ℝ) (hk1 : 0 < k1) (hk2 : 0 < k2) (hne : (-2) * J1 * phi1 ≠ 0)
    (ephi1 : phi1 = √(k1 / (2 * k2))) (eJ1 : J1 = deriv (fun x ↦ k1 - 2 * k2 * x ^ 2) phi1) :
    (k1 + 4 * k2 * phi1 ^ 2) / ((-2) * J1 * phi1) = 3 / 4 := by
  subst eJ1 ephi1
  have hder : HasDerivAt (fun x ↦ k1 - 2 * k2 * x ^ 2) _ (√(k1 / (2 * k2))) :=
    (((hasDerivAt_id' _).fun_pow 2).const_mul (2 * k2)).const_sub k1
  rw [hder.deriv]
  grind

/-- When particles both arrive and are lost in pairs, the stationary Fano factor in the linear noise approximation is 1. -/
theorem fano_factor_pair_arrival_pair_loss (k1 k2 phi2 J2 : ℝ) (hk1 : 0 < k1) (hk2 : 0 < k2) (hne : (-2) * J2 * phi2 ≠ 0)
    (ephi2 : phi2 = √(k1 / k2)) (eJ2 : J2 = deriv (fun x ↦ 2 * k1 - 2 * k2 * x ^ 2) phi2) :
    (4 * k1 + 4 * k2 * phi2 ^ 2) / ((-2) * J2 * phi2) = 1 := by
  subst eJ2 ephi2
  have hder : HasDerivAt (fun x ↦ 2 * k1 - 2 * k2 * x ^ 2) _ (√(k1 / k2)) :=
    (((hasDerivAt_id' _).fun_pow 2).const_mul (2 * k2)).const_sub (2 * k1)
  rw [hder.deriv]
  grind

end LinearNoiseApproximationForOneSpecies
